import Mathlib

/-!
# Diluted magnetoresistance of a tunnel junction reading one skyrmion

A magnetic tunnel junction has a uniformly magnetised reference layer. Its free layer holds one static skyrmion: an antiparallel core in a parallel background, with a zero-width wall. The electrodes are equipotential, series resistance is absent, and conduction through the uniform barrier is local and linear, so core and background conductances add.

R is the junction resistance; R_P and R_AP belong to the uniform parallel and antiparallel states. T = (R_AP − R_P)/R_P > 0 is the magnetoresistance ratio. f, f1 and f2 are fractions of the junction area covered by the core. In units of 1/R_P, the background's conductance is 1 − f and the core's is f/(1 + T). Sf = fT/[1 + (1 − f)T] is the signal (R − R_P)/R_P, and Df is its denominator. Denominators are assumed nonzero.
-/

open Real

namespace DilutedMagnetoresistanceOfATunnelJunction

/-- The background and core conductances, in units of the parallel-state conductance, add up to 1 − fT/(1 + T). -/
theorem relative_conductance_linear_in_core_fraction (f T : ℝ) (hf : 0 < f) (hT : 0 < T) :
    1 - f + f / (1 + T) = 1 - f * T / (1 + T) := by
  field_simp
  ring

/-- The resistance ratio R/R_P, the reciprocal of the summed relative conductances, equals (1 + T)/Df. -/
theorem relative_resistance_eq_one_add_ratio_div_denominator (f T Df : ℝ) (hf : 0 < f) (hT : 0 < T) (hne : 1 - f + f / (1 + T) ≠ 0) (hne1 : Df ≠ 0)
    (eDf : Df = 1 + (1 - f) * T) :
    1 / (1 - f + f / (1 + T)) = (1 + T) / Df := by
  subst eDf
  grind

/-- When the core covers the whole junction (f = 1), the signal equals the full magnetoresistance ratio T. -/
theorem signal_at_full_coverage_eq_magnetoresistance_ratio (T : ℝ) (hT : 0 < T) (hne : 1 + (1 - 1) * T ≠ 0) :
    1 * T / (1 + (1 - 1) * T) = T := by
  ring

/-- The signal equals T times the core's share of the total conductance, which is its share of the current. -/
theorem signal_eq_ratio_mul_core_current_share (f T Sf : ℝ) (hf : 0 < f) (hT : 0 < T) (hne : 1 + (1 - f) * T ≠ 0)
    (hne1 : 1 - f + f / (1 + T) ≠ 0) (eSf : Sf = f * T / (1 + (1 - f) * T)) :
    T * (f / (1 + T)) / (1 - f + f / (1 + T)) = Sf := by
  subst eSf
  field_simp
  ring

/-- The value fT that an area average of the resistances would give, minus the signal, equals f(1 − f)T²/Df. -/
theorem area_average_estimate_sub_signal (f T Df Sf : ℝ) (hf : 0 < f) (hT : 0 < T) (hne : 1 + (1 - f) * T ≠ 0) (hne1 : Df ≠ 0)
    (eDf : Df = 1 + (1 - f) * T) (eSf : Sf = f * T / (1 + (1 - f) * T)) :
    f * T - Sf = f * (1 - f) * T ^ 2 / Df := by
  subst eSf eDf
  grind

/-- The signal minus the relative conductance drop fT/(1 + T) equals f²T²/[(1 + T)Df]. -/
theorem signal_sub_relative_conductance_drop (f T Df Sf : ℝ) (hf : 0 < f) (hT : 0 < T) (hne : 1 + (1 - f) * T ≠ 0)
    (hne1 : (1 + T) * Df ≠ 0) (eDf : Df = 1 + (1 - f) * T)
    (eSf : Sf = f * T / (1 + (1 - f) * T)) :
    Sf - f * T / (1 + T) = f ^ 2 * T ^ 2 / ((1 + T) * Df) := by
  subst eSf eDf
  grind

/-- With q = fT/(1 + T) the relative conductance drop, the signal equals q/(1 − q). -/
theorem signal_in_terms_of_relative_conductance_drop (f T Sf : ℝ) (hf : 0 < f) (hT : 0 < T) (hne : 1 + (1 - f) * T ≠ 0)
    (hne1 : 1 - f * T / (1 + T) ≠ 0) (eSf : Sf = f * T / (1 + (1 - f) * T)) :
    f * T / (1 + T) / (1 - f * T / (1 + T)) = Sf := by
  subst eSf
  field_simp
  ring

/-- Approximating the signal by q = fT/(1 + T) makes a relative error (Sf − q)/Sf equal to q itself. -/
theorem relative_error_of_linear_signal_approximation (f T Sf : ℝ) (hf : 0 < f) (hT : 0 < T) (hne : 1 + (1 - f) * T ≠ 0) (hne1 : Sf ≠ 0)
    (eSf : Sf = f * T / (1 + (1 - f) * T)) :
    (Sf - f * T / (1 + T)) / Sf = f * T / (1 + T) := by
  subst eSf
  grind

/-- At f = 0, the derivative of the signal with respect to the core fraction f is T/(1 + T). -/
theorem initial_slope_of_signal (T : ℝ) (hT : 0 < T) (hne : 1 + (1 - 0) * T ≠ 0) :
    deriv (fun f ↦ f * T / (1 + (1 - f) * T)) 0 = T / (1 + T) := by
  have hder : HasDerivAt (fun f ↦ f * T / (1 + (1 - f) * T)) _ 0 :=
    ((hasDerivAt_id' _).mul_const T).fun_div ((((hasDerivAt_id' _).const_sub 1).mul_const T).const_add 1) (by positivity)
  rw [hder.deriv]
  field_simp
  ring

/-- At fixed T, the derivative of the signal with respect to the core fraction f is T(1 + T)/Df². -/
theorem signal_derivative_wrt_core_fraction (f T Df : ℝ) (hf : 0 < f) (hT : 0 < T) (hne : 1 + (1 - f) * T ≠ 0) (hne1 : Df ^ 2 ≠ 0)
    (eDf : Df = 1 + (1 - f) * T) :
    deriv (fun f ↦ f * T / (1 + (1 - f) * T)) f = T * (1 + T) / Df ^ 2 := by
  subst eDf
  have hder : HasDerivAt (fun f ↦ f * T / (1 + (1 - f) * T)) _ f :=
    ((hasDerivAt_id' _).mul_const T).fun_div ((((hasDerivAt_id' _).const_sub 1).mul_const T).const_add 1) hne
  rw [hder.deriv]
  ring

/-- The signal at core fraction f2 minus the signal at f1 equals T(1 + T)(f2 − f1) divided by the product of the two denominators 1 + (1 − f1)T and 1 + (1 − f2)T. -/
theorem signal_difference_between_two_core_fractions (f1 f2 T : ℝ) (hf1 : 0 < f1) (hf2 : 0 < f2) (hT : 0 < T) (hne : 1 + (1 - f2) * T ≠ 0)
    (hne1 : 1 + (1 - f1) * T ≠ 0) (hne2 : (1 + (1 - f1) * T) * (1 + (1 - f2) * T) ≠ 0) :
    f2 * T / (1 + (1 - f2) * T) - f1 * T / (1 + (1 - f1) * T) = T * (1 + T) * (f2 - f1) / ((1 + (1 - f1) * T) * (1 + (1 - f2) * T)) := by
  grind

/-- The core fraction is recovered from the signal and the magnetoresistance ratio as f = Sf(1 + T)/[T(1 + Sf)]. -/
theorem core_fraction_from_signal (f T Sf : ℝ) (hf : 0 < f) (hT : 0 < T) (hne : 1 + (1 - f) * T ≠ 0)
    (hne1 : T * (1 + Sf) ≠ 0) (eSf : Sf = f * T / (1 + (1 - f) * T)) :
    Sf * (1 + T) / (T * (1 + Sf)) = f := by
  subst eSf
  grind

end DilutedMagnetoresistanceOfATunnelJunction
